import Mathlib

/-!
# Efficiency of two inductively coupled coils with a tuned secondary

Two coupled coils transfer power at a fixed frequency. Each coil is an inductance in series with a resistance, R₁ in the primary and R₂ in the secondary. The secondary feeds a load resistance through a lossless series capacitor. Efficiency is load power divided by the power entering the primary coil.

P = k²Q₁Q₂ is the square of the coupling coefficient times the quality factors of both coils, and sP = √(1 + P). x is the load resistance divided by R₂, and etax is the efficiency at this x when the net secondary reactance is zero. etam = P/(1 + sP)² is the maximum efficiency over load resistance and reactance. q is the net secondary reactance divided by R₂, taken as positive (inductive).
-/

open Real

namespace EfficiencyOfTwoInductivelyCoupledCoils

/-- With zero net secondary reactance, the reciprocal of the efficiency is (x + sP²/x + 1 + sP²)/P, where x is the load resistance in units of R₂. -/
theorem reciprocal_efficiency_of_tuned_secondary (x P etax sP : ℝ) (hx : 0 < x) (hP : 0 < P)
    (eetax : etax = P * x / ((1 + x) * (1 + x + P))) (esP : sP = √(1 + P)) :
    1 / etax = (x + sP ^ 2 / x + 1 + sP ^ 2) / P := by
  subst esP eetax
  field_simp
  rw [Real.sq_sqrt (by positivity)]
  ring

/-- The maximum efficiency etam equals (sP − 1)/(sP + 1). -/
theorem max_efficiency_eq_sub_one_div_add_one (P sP etam : ℝ) (hP : 0 < P) (esP : sP = √(1 + P)) (eetam : etam = P / (1 + sP) ^ 2) :
    etam = (sP - 1) / (sP + 1) := by
  subst eetam esP
  grind

/-- With zero net secondary reactance and a load resistance of sP times R₂, the resistance that the secondary adds to the primary is sP − 1 times R₁. -/
theorem reflected_resistance_ratio_at_optimum_load (P sP : ℝ) (hP : 0 < P) (esP : sP = √(1 + P)) :
    P / (1 + sP) = sP - 1 := by
  subst esP
  grind

/-- With the load resistance kept at sP times R₂, a net secondary reactance of q times R₂ multiplies the efficiency by 1/(1 + q²/(sP(1 + sP)²)) relative to etam. -/
theorem efficiency_ratio_of_detuned_secondary (P q sP etam : ℝ) (hP : 0 < P) (hq : 0 < q) (esP : sP = √(1 + P))
    (eetam : etam = P / (1 + sP) ^ 2) :
    sP / (1 + sP + ((1 + sP) ^ 2 + q ^ 2) / P) / etam = 1 / (1 + q ^ 2 / (sP * (1 + sP) ^ 2)) := by
  subst eetam esP
  grind

end EfficiencyOfTwoInductivelyCoupledCoils
